import Mathlib

/-!
# Electron exchange controlled by solvent relaxation

An electron is exchanged between two partners in a solvent. The solvent polarisation is an overdamped coordinate y, with reactant energy w·y² and, without driving force, product energy w·(1 − y)². Here w is the reorganisation energy, q the thermal energy k_BT, t the solvent's longitudinal relaxation time, Dx the diffusion coefficient along y, and pe the equilibrium density on the reactant parabola. Displacements on this parabola drift back at velocity −y/t.

With electronic coupling u and reduced Planck constant d, the rate constant without driving force is taken as (u²/d)·√(π/(wq))·exp(−w/(4q))/(1 + gs), where gs = 4πu²t/(dw).

A driving force shifts the product parabola in energy; z is the size of this shift divided by w. For z < 1 the parabolas cross between their minima, at distances (1 + z)/2 and (1 − z)/2 from them.
-/

open Real

namespace ElectronExchangeControlledBySolventRelaxation

/-- With the diffusion coefficient q/(2wt), diffusion and drift cancel at every point of the equilibrium density on the reactant parabola. -/
theorem equilibrium_density_carries_no_flux (w q t y Dx pe : ℝ) (hw : 0 < w) (hq : 0 < q) (ht : 0 < t) (eDx : Dx = q / (2 * w * t))
    (epe : pe = √(w / (π * q)) * exp ((-w) * y ^ 2 / q)) :
    Dx * deriv (fun y ↦ √(w / (π * q)) * exp ((-w) * y ^ 2 / q)) y + y / t * pe = 0 := by
  subst epe eDx
  have hder : HasDerivAt (fun y ↦ √(w / (π * q)) * exp ((-w) * y ^ 2 / q)) _ y :=
    ((((hasDerivAt_id' _).fun_pow 2).const_mul (-w)).div_const q).exp.const_mul (√(w / (π * q)))
  rw [hder.deriv]
  field_simp
  ring

/-- Without driving force, the reactant energy minus the product energy changes along the solvent coordinate with the constant slope 2w. -/
theorem energy_gap_slope_eq_two_reorganisation_energies (w y : ℝ) (hw : 0 < w) :
    deriv (fun y ↦ w * y ^ 2 - w * (1 - y) ^ 2) y = 2 * w := by
  have hder : HasDerivAt (fun y ↦ w * y ^ 2 - w * (1 - y) ^ 2) _ y :=
    (((hasDerivAt_id' _).fun_pow 2).const_mul w).fun_sub ((((hasDerivAt_id' _).const_sub 1).fun_pow 2).const_mul w)
  rw [hder.deriv]
  ring

/-- Without driving force, the logarithmic slope of the rate constant with respect to the solvent relaxation time is −gs/(1 + gs), all other quantities being held fixed. -/
theorem log_slope_of_rate_in_relaxation_time (w q d u t gs : ℝ) (hw : 0 < w) (hq : 0 < q) (hd : 0 < d) (hu : 0 < u) (ht : 0 < t)
    (egs : gs = 4 * π * u ^ 2 * t / (d * w)) :
    t * deriv (fun t ↦ log (u ^ 2 / d * √(π / (w * q)) * exp ((-w) / (4 * q)) / (1 + 4 * π * u ^ 2 * t / (d * w)))) t = (-gs) / (1 + gs) := by
  subst egs
  have hder : HasDerivAt (fun t ↦ log (u ^ 2 / d * √(π / (w * q)) * exp ((-w) / (4 * q)) / (1 + 4 * π * u ^ 2 * t / (d * w)))) _ t :=
    ((hasDerivAt_const _ (u ^ 2 / d * √(π / (w * q)) * exp ((-w) / (4 * q)))).fun_div ((((hasDerivAt_id' _).const_mul (4 * π * u ^ 2)).div_const (d * w)).const_add 1) (by positivity)).log (by positivity)
  rw [hder.deriv]
  field_simp
  ring

/-- The reciprocals of the distances from the crossing point to the two minima add up to 4/(1 − z²). -/
theorem sum_of_reciprocal_distances_to_minima (z : ℝ) (hz : 0 < z) (hne : 1 - z ≠ 0) (hne1 : 1 - z ^ 2 ≠ 0) :
    2 / (1 + z) + 2 / (1 - z) = 4 / (1 - z ^ 2) := by
  field_simp
  ring

end ElectronExchangeControlledBySolventRelaxation
